import Mathlib

/-!
# Steady photodeposition on an irradiated optic

A gaseous contaminant adsorbs on equivalent, independent surface sites, one molecule per site. An adsorbed molecule desorbs or is fixed by one-photon photolysis, which frees its site; the deposit behaves like the bare surface.

Symbols, all positive: sq is the sticking probability s, Fq the arrival flux F, Nq the site density N, tq the residence time τ, qq the photolysis cross-section q, Iq the photon flux I, and xq the ratio x = I/I_c, with crossover flux I_c = (1/τ + sF/N)/q. The rate constants of adsorption, desorption and photolysis are aa = sF/N, dd = 1/τ and pp = qI; tt is time and ti the initial coverage.

The steady coverage is θ_s = sF/(sF + N(1/τ + qI)), the dark coverage θ₀ = sFτ/(N + sFτ), the steady fixation rate per area R = qINθ_s, and its weak-light form R_w = qINθ₀.
-/

open Real

namespace SteadyPhotodepositionOnAnIrradiatedOptic

/-- With K = aa + dd + pp, the coverage θ = aa/K + (ti − aa/K)·exp(−K·tt) satisfies the balance dθ/d(tt) = aa·(1 − θ) − (dd + pp)·θ. -/
theorem exponential_relaxation_solves_coverage_balance (aa dd pp tt ti : ℝ) (haa : 0 < aa) (hdd : 0 < dd) (hpp : 0 < pp) (htt : 0 < tt)
    (hti : 0 < ti) :
    deriv (fun tt ↦ aa / (aa + dd + pp) + (ti - aa / (aa + dd + pp)) * exp ((-(aa + dd + pp)) * tt)) tt = aa * (1 - (aa / (aa + dd + pp) + (ti - aa / (aa + dd + pp)) * exp ((-(aa + dd + pp)) * tt))) - (dd + pp) * (aa / (aa + dd + pp) + (ti - aa / (aa + dd + pp)) * exp ((-(aa + dd + pp)) * tt)) := by
  have hder : HasDerivAt (fun tt ↦ aa / (aa + dd + pp) + (ti - aa / (aa + dd + pp)) * exp ((-(aa + dd + pp)) * tt)) _ tt :=
    (((hasDerivAt_id' _).const_mul (-(aa + dd + pp))).exp.const_mul (ti - aa / (aa + dd + pp))).const_add (aa / (aa + dd + pp))
  rw [hder.deriv]
  field_simp
  ring

/-- At the photon flux I = x·I_c, the steady coverage is the dark coverage divided by 1 + x: θ_s = θ₀/(1 + x). -/
theorem steady_coverage_in_terms_of_reduced_flux (sq Fq Nq tq qq xq : ℝ) (hsq : 0 < sq) (hFq : 0 < Fq) (hNq : 0 < Nq) (htq : 0 < tq)
    (hqq : 0 < qq) (hxq : 0 < xq) :
    sq * Fq / (sq * Fq + Nq * (1 / tq + qq * (xq * (1 / tq + sq * Fq / Nq) / qq))) = sq * Fq * tq / (Nq + sq * Fq * tq) / (1 + xq) := by
  field_simp
  ring

/-- At the photon flux I = x·I_c, the steady fixation rate is R = sF·x/(1 + x). -/
theorem fixation_rate_in_terms_of_reduced_flux (sq Fq Nq tq qq xq : ℝ) (hsq : 0 < sq) (hFq : 0 < Fq) (hNq : 0 < Nq) (htq : 0 < tq)
    (hqq : 0 < qq) (hxq : 0 < xq) :
    qq * (xq * (1 / tq + sq * Fq / Nq) / qq) * Nq * sq * Fq / (sq * Fq + Nq * (1 / tq + qq * (xq * (1 / tq + sq * Fq / Nq) / qq))) = sq * Fq * xq / (1 + xq) := by
  field_simp
  ring

/-- The relative error R_w/R − 1 of the weak-light form equals qI/(1/τ + sF/N), which is I/I_c. -/
theorem weak_light_relative_error_eq_reduced_flux (sq Fq Nq tq qq Iq : ℝ) (hsq : 0 < sq) (hFq : 0 < Fq) (hNq : 0 < Nq) (htq : 0 < tq)
    (hqq : 0 < qq) (hIq : 0 < Iq) :
    qq * Iq * Nq * sq * Fq * tq / (Nq + sq * Fq * tq) / (qq * Iq * Nq * sq * Fq / (sq * Fq + Nq * (1 / tq + qq * Iq))) - 1 = qq * Iq / (1 / tq + sq * Fq / Nq) := by
  field_simp
  ring

/-- The relative error sF/R − 1 of the strong-light form sF equals 1/(qIτ) + sF/(qIN). -/
theorem strong_light_relative_error_eq_sum_of_two_terms (sq Fq Nq tq qq Iq : ℝ) (hsq : 0 < sq) (hFq : 0 < Fq) (hNq : 0 < Nq) (htq : 0 < tq)
    (hqq : 0 < qq) (hIq : 0 < Iq) :
    sq * Fq / (qq * Iq * Nq * sq * Fq / (sq * Fq + Nq * (1 / tq + qq * Iq))) - 1 = 1 / (qq * Iq * tq) + sq * Fq / (qq * Iq * Nq) := by
  field_simp
  ring

/-- The reciprocal of the steady fixation rate is the sum of the reciprocals of its weak-light and strong-light forms: 1/R = 1/R_w + 1/(sF). -/
theorem reciprocal_rate_eq_sum_of_reciprocal_limiting_forms (sq Fq Nq tq qq Iq : ℝ) (hsq : 0 < sq) (hFq : 0 < Fq) (hNq : 0 < Nq) (htq : 0 < tq)
    (hqq : 0 < qq) (hIq : 0 < Iq) :
    (sq * Fq + Nq * (1 / tq + qq * Iq)) / (qq * Iq * Nq * sq * Fq) = (Nq + sq * Fq * tq) / (qq * Iq * Nq * sq * Fq * tq) + 1 / (sq * Fq) := by
  field_simp
  ring

/-- The order of the steady fixation rate in the photon flux, I·∂(ln R)/∂I, equals 1/(1 + I/I_c). -/
theorem order_of_fixation_rate_in_photon_flux (sq Fq Nq tq qq Iq : ℝ) (hsq : 0 < sq) (hFq : 0 < Fq) (hNq : 0 < Nq) (htq : 0 < tq)
    (hqq : 0 < qq) (hIq : 0 < Iq) :
    Iq * deriv (fun Iq ↦ log (qq * Iq * Nq * sq * Fq / (sq * Fq + Nq * (1 / tq + qq * Iq)))) Iq = 1 / (1 + qq * Iq / (1 / tq + sq * Fq / Nq)) := by
  have hder : HasDerivAt (fun Iq ↦ log (qq * Iq * Nq * sq * Fq / (sq * Fq + Nq * (1 / tq + qq * Iq)))) _ Iq :=
    ((((((hasDerivAt_id' _).const_mul qq).mul_const Nq).mul_const sq).mul_const Fq).fun_div (((((hasDerivAt_id' _).const_mul qq).const_add (1 / tq)).const_mul Nq).const_add (sq * Fq)) (by positivity)).log (by positivity)
  rw [hder.deriv]
  field_simp
  ring

/-- The order of the steady fixation rate in the arrival flux, F·∂(ln R)/∂F, equals the steady fraction of free sites, 1 − θ_s. -/
theorem order_in_arrival_flux_eq_free_site_fraction (sq Fq Nq tq qq Iq : ℝ) (hsq : 0 < sq) (hFq : 0 < Fq) (hNq : 0 < Nq) (htq : 0 < tq)
    (hqq : 0 < qq) (hIq : 0 < Iq) :
    Fq * deriv (fun Fq ↦ log (qq * Iq * Nq * sq * Fq / (sq * Fq + Nq * (1 / tq + qq * Iq)))) Fq = 1 - sq * Fq / (sq * Fq + Nq * (1 / tq + qq * Iq)) := by
  have hder : HasDerivAt (fun Fq ↦ log (qq * Iq * Nq * sq * Fq / (sq * Fq + Nq * (1 / tq + qq * Iq)))) _ Fq :=
    (((hasDerivAt_id' _).const_mul (qq * Iq * Nq * sq)).fun_div (((hasDerivAt_id' _).const_mul sq).add_const (Nq * (1 / tq + qq * Iq))) (by positivity)).log (by positivity)
  rw [hder.deriv]
  field_simp

/-- The order of the steady fixation rate in the residence time, τ·∂(ln R)/∂τ, equals (1 − θ₀)/(1 + I/I_c). -/
theorem order_of_fixation_rate_in_residence_time (sq Fq Nq tq qq Iq : ℝ) (hsq : 0 < sq) (hFq : 0 < Fq) (hNq : 0 < Nq) (htq : 0 < tq)
    (hqq : 0 < qq) (hIq : 0 < Iq) :
    tq * deriv (fun tq ↦ log (qq * Iq * Nq * sq * Fq / (sq * Fq + Nq * (1 / tq + qq * Iq)))) tq = (1 - sq * Fq * tq / (Nq + sq * Fq * tq)) / (1 + qq * Iq / (1 / tq + sq * Fq / Nq)) := by
  have hder : HasDerivAt (fun tq ↦ log (qq * Iq * Nq * sq * Fq / (sq * Fq + Nq * (1 / tq + qq * Iq)))) _ tq :=
    ((hasDerivAt_const _ (qq * Iq * Nq * sq * Fq)).fun_div (((((hasDerivAt_const _ 1).fun_div (hasDerivAt_id' _) (by positivity)).add_const (qq * Iq)).const_mul Nq).const_add (sq * Fq)) (by positivity)).log (by positivity)
  rw [hder.deriv]
  field_simp
  ring

end SteadyPhotodepositionOnAnIrradiatedOptic
